import Mathlib

/-!
# Inelastic two-channel scattering: phase-space factor and weak-coupling cross section

Two fragments collide non-relativistically and pass from channel a to channel b. With reduced masses μ, relative momenta p and on-shell amplitude t, the cross section is taken as dσ/dω′ = (2π)⁴ħ²μ_aμ_b(p_b/p_a)|t|². In the first theorem, x is the relative kinetic energy and m the reduced mass in the final channel.

The second theorem concerns two open, spinless channels coupled only in the s wave by λδ(r − R). Here m1, m2 are μ_a, μ_b; k1, k2 are the wave numbers p_a/ħ, p_b/ħ; lam is λ; hb is ħ; s1 = |sin(k1·R)| and s2 = |sin(k2·R)|. All are positive. To lowest order in λ, the model's amplitude and transition probability are taken as given:

|t| = 4π·lam·s1·s2/(k1·k2·(2π·hb)³),
P = 16·m1·m2·lam²·k1·k2/(hb⁴·(k1/s1)²·(k2/s2)²).
-/

open Real

namespace InelasticTwoChannelScatteringPhaseSpace

/-- For the momentum p = √(2·m·x) with positive mass m and kinetic energy x, the derivative of p³/3, the momentum-space volume per unit solid angle, with respect to x equals m·p. -/
theorem momentum_space_volume_energy_derivative (x m : ℝ) (hx : 0 < x) (hm : 0 < m) :
    deriv (fun x ↦ (√(2 * m * x)) ^ 3 / 3) x = m * √(2 * m * x) := by
  have hder : HasDerivAt (fun x ↦ (√(2 * m * x)) ^ 3 / 3) _ x :=
    ((((hasDerivAt_id' _).const_mul (2 * m)).sqrt (by positivity)).fun_pow 3).div_const 3
  rw [hder.deriv]
  field_simp
  ring

/-- In the delta-shell model, 4π times the differential cross section formed from the first-order amplitude |t| equals (π/k1²)·P, where P is the lowest-order transition probability. -/
theorem weak_coupling_cross_section_expressions_agree (m1 m2 k1 k2 lam hb s1 s2 : ℝ) (hm1 : 0 < m1) (hm2 : 0 < m2) (hk1 : 0 < k1)
    (hk2 : 0 < k2) (hlam : 0 < lam) (hhb : 0 < hb) (hs1 : 0 < s1) (hs2 : 0 < s2) :
    4 * π * (2 * π) ^ 4 * hb ^ 2 * m1 * m2 * (k2 / k1) * (4 * π * lam * s1 * s2 / (k1 * k2) / (2 * π * hb) ^ 3) ^ 2 = π / k1 ^ 2 * 16 * m1 * m2 * lam ^ 2 * k1 * k2 / (hb ^ 4 * (k1 / s1) ^ 2 * (k2 / s2) ^ 2) := by
  field_simp
  ring

end InelasticTwoChannelScatteringPhaseSpace
